import Mathlib

/-!
# RKKY interaction in three dimensions: sign factor and leading term

Two local spins S₁ and S₂ sit a distance r apart in a three-dimensional gas of free, non-interacting electrons of mass m. At zero temperature the electrons form an unpolarised Fermi sea with Fermi wavenumber kf. Each local spin couples to the electron spin density s at its own site through −J Sᵢ·s, with spins in units of ħ. To second order in J this gives the effective interaction −I S₁·S₂, where

I = (J² m kf⁴ / (2π³ħ²)) (sin x − x cos x) / x⁴, x = 2 kf r.

Positive I favours parallel spins. The formula for I is taken as given here. Where the coupling appears in the theorems, it is in units of J²m/ħ², so that these constants are absent.
-/

open Real

namespace RkkyInteractionInThreeDimensionsSign

/-- The factor sin x − x cos x, which sets the sign of the coupling, has the derivative x sin x with respect to x for x > 0. -/
theorem deriv_rkky_sign_factor (x : ℝ) (hx : 0 < x) :
    deriv (fun x ↦ sin x - x * cos x) x = x * sin x := by
  have hder : HasDerivAt (fun x ↦ sin x - x * cos x) _ x :=
    (hasDerivAt_id' _).sin.fun_sub ((hasDerivAt_id' _).fun_mul (hasDerivAt_id' _).cos)
  rw [hder.deriv]
  ring

/-- The coupling minus its leading long-distance term −kf cos(2 kf r) / (16π³r³) is exactly sin(2 kf r) / (32π³r⁴). -/
theorem rkky_coupling_sub_leading_term (r kf : ℝ) (hr : 0 < r) (hkf : 0 < kf) :
    kf ^ 4 / (2 * π ^ 3) * (sin (2 * kf * r) - 2 * kf * r * cos (2 * kf * r)) / (2 * kf * r) ^ 4 + kf * cos (2 * kf * r) / (16 * π ^ 3 * r ^ 3) = sin (2 * kf * r) / (32 * π ^ 3 * r ^ 4) := by
  field_simp
  ring

end RkkyInteractionInThreeDimensionsSign
